import Mathlib

/-!
# Density of a model SiO₂ network: bond length, cube law and clamped law

In a model SiO₂ network of fixed topology, bb is the Si–O bond length and th the mean Si–O–Si angle in radians. Deviations x from th are distributed symmetrically, and GG = ⟨cos(x/2)⟩. The volume per silicon atom is assumed to be a constant KK times the cube of the mean Si–Si distance 2·bb·GG·sin(th/2). With MM the mass per SiO₂ unit, the density is ρ = MM/(8·KK·bb³·GG³·sin³(th/2)).

For bridges with a common angle θ at fixed bond length, qq = sin²(θ/2)/sin²(θ₀/2), where θ₀ is the angle in a reference state of density ρ₀. Scaling all silicon positions uniformly gives (ρ₀/ρ)² = qq³, the cube law. Deforming a diamond net of silicon atoms only along a cube edge, as in a film of fixed area, gives (ρ₀/ρ)² = 3·qq − 2 for qq > 2/3, the clamped law.
-/

open Real

namespace DensityOfAModelSioNetwork

/-- For positive th, bb, KK, MM and GG with a nonzero denominator in ρ, the bond length bb times the derivative of ln ρ with respect to bb, taken with the other quantities fixed, equals −3. -/
theorem log_density_sensitivity_to_bond_length_eq_neg_three (th bb KK MM GG : ℝ) (hth : 0 < th) (hbb : 0 < bb) (hKK : 0 < KK) (hMM : 0 < MM)
    (hGG : 0 < GG) (hne : 8 * KK * bb ^ 3 * GG ^ 3 * (sin (th / 2)) ^ 3 ≠ 0) :
    bb * deriv (fun bb ↦ log (MM / (8 * KK * bb ^ 3 * GG ^ 3 * (sin (th / 2)) ^ 3))) bb = -3 := by
  have hder : HasDerivAt (fun bb ↦ log (MM / (8 * KK * bb ^ 3 * GG ^ 3 * (sin (th / 2)) ^ 3))) _ bb :=
    ((hasDerivAt_const _ MM).fun_div (((((hasDerivAt_id' _).fun_pow 3).const_mul (8 * KK)).mul_const (GG ^ 3)).mul_const ((sin (th / 2)) ^ 3)) hne).log (by positivity)
  rw [hder.deriv]
  grind

/-- For positive qq, the difference between qq³ and 3·qq − 2, the expressions for (ρ₀/ρ)² in the cube law and the clamped law, factorizes as (qq − 1)²(qq + 2). -/
theorem cube_law_minus_clamped_law_factorization (qq : ℝ) (hqq : 0 < qq) :
    qq ^ 3 - (3 * qq - 2) = (qq - 1) ^ 2 * (qq + 2) := by
  ring

end DensityOfAModelSioNetwork
